import Mathlib

/-!
# Surface field of a cylindrical channel in a gate-all-around memory cell

In a gate-all-around memory cell, a channel of radius Rc is coaxial with a gate of inner radius Ro, with 0 < Rc < Ro. Both surfaces are equipotentials, a homogeneous charge-free dielectric fills the gap, and end fields are neglected. The channel is at potential zero and the gate at Vs > 0, the voltage across the dielectric. At distance r from the axis, the potential is taken as Vs·log(r/Rc)/log(Ro/Rc), where log is the natural logarithm. The field magnitude at the channel surface is then Vs/d, where d = Rc·log(Ro/Rc) is the equivalent thickness: that of a planar dielectric carrying the same field at the same voltage. Thus 1/(Rc·log(Ro/Rc)) is the surface field per unit voltage. With the actual dielectric thickness ts = Ro − Rc and the ratio x = ts/Rc, the equivalent thickness is Rc·log(1 + x).
-/

open Real

namespace SurfaceFieldOfACylindricalChannel

/-- The derivative of the potential with respect to r is Vs/(r·log(Ro/Rc)), the magnitude of the field in the dielectric. -/
theorem radial_derivative_of_potential (r Rc Ro Vs : ℝ) (hr : 0 < r) (hRc : 0 < Rc) (hRo : 0 < Ro) (hVs : 0 < Vs)
    (hne : log (Ro / Rc) ≠ 0) (hne1 : r * log (Ro / Rc) ≠ 0) :
    deriv (fun r ↦ Vs * log (r / Rc) / log (Ro / Rc)) r = Vs / (r * log (Ro / Rc)) := by
  have hder : HasDerivAt (fun r ↦ Vs * log (r / Rc) / log (Ro / Rc)) _ r :=
    ((((hasDerivAt_id' _).div_const Rc).log (by positivity)).const_mul Vs).div_const (log (Ro / Rc))
  rw [hder.deriv]
  field_simp

/-- At fixed gate radius, the derivative of the equivalent thickness with respect to the channel radius is log(Ro/Rc) − 1. -/
theorem equivalent_thickness_derivative_at_fixed_gate_radius (Rc Ro : ℝ) (hRc : 0 < Rc) (hRo : 0 < Ro) :
    deriv (fun Rc ↦ Rc * log (Ro / Rc)) Rc = log (Ro / Rc) - 1 := by
  have hder : HasDerivAt (fun Rc ↦ Rc * log (Ro / Rc)) _ Rc :=
    (hasDerivAt_id' _).fun_mul (((hasDerivAt_const _ Ro).fun_div (hasDerivAt_id' _) (by positivity)).log (by positivity))
  rw [hder.deriv]
  field_simp
  ring

/-- At fixed gate radius, the logarithmic derivative of the surface field per unit voltage with respect to log Rc is 1/log(Ro/Rc) − 1. -/
theorem surface_field_log_sensitivity_to_channel_radius (Rc Ro : ℝ) (hRc : 0 < Rc) (hRo : 0 < Ro) (hne : Rc * log (Ro / Rc) ≠ 0)
    (hne1 : log (Ro / Rc) ≠ 0) :
    Rc ^ 2 * log (Ro / Rc) * deriv (fun Rc ↦ 1 / (Rc * log (Ro / Rc))) Rc = 1 / log (Ro / Rc) - 1 := by
  have hder : HasDerivAt (fun Rc ↦ 1 / (Rc * log (Ro / Rc))) _ Rc :=
    (hasDerivAt_const _ 1).fun_div ((hasDerivAt_id' _).fun_mul (((hasDerivAt_const _ Ro).fun_div (hasDerivAt_id' _) (by positivity)).log (by positivity))) hne
  rw [hder.deriv]
  field_simp
  ring

/-- At fixed channel radius, the logarithmic derivative of the surface field per unit voltage with respect to log Ro is −1/log(Ro/Rc). -/
theorem surface_field_log_sensitivity_to_gate_radius (Rc Ro : ℝ) (hRc : 0 < Rc) (hRo : 0 < Ro) (hne : Rc * log (Ro / Rc) ≠ 0)
    (hne1 : log (Ro / Rc) ≠ 0) :
    Ro * Rc * log (Ro / Rc) * deriv (fun Ro ↦ 1 / (Rc * log (Ro / Rc))) Ro = (-1) / log (Ro / Rc) := by
  have hder : HasDerivAt (fun Ro ↦ 1 / (Rc * log (Ro / Rc))) _ Ro :=
    (hasDerivAt_const _ 1).fun_div ((((hasDerivAt_id' _).div_const Rc).log (by positivity)).const_mul Rc) hne
  rw [hder.deriv]
  field_simp
  ring

/-- At fixed dielectric thickness ts, the derivative of the equivalent thickness with respect to the channel radius is log(1 + x) − x/(1 + x), with x = ts/Rc. -/
theorem equivalent_thickness_derivative_at_fixed_dielectric_thickness (Rc ts : ℝ) (hRc : 0 < Rc) (hts : 0 < ts) :
    deriv (fun Rc ↦ Rc * log (1 + ts / Rc)) Rc = log (1 + ts / Rc) - ts / Rc / (1 + ts / Rc) := by
  have hder : HasDerivAt (fun Rc ↦ Rc * log (1 + ts / Rc)) _ Rc :=
    (hasDerivAt_id' _).fun_mul ((((hasDerivAt_const _ ts).fun_div (hasDerivAt_id' _) (by positivity)).const_add 1).log (by positivity))
  rw [hder.deriv]
  field_simp
  ring

/-- For x > 0, the expression log(1 + x) − x/(1 + x), which is the slope of the equivalent thickness against channel radius at fixed ts, has derivative x/(1 + x)² with respect to x. -/
theorem derivative_of_fixed_thickness_slope_in_thickness_ratio (x : ℝ) (hx : 0 < x) :
    deriv (fun x ↦ log (1 + x) - x / (1 + x)) x = x / (1 + x) ^ 2 := by
  have hder : HasDerivAt (fun x ↦ log (1 + x) - x / (1 + x)) _ x :=
    (((hasDerivAt_id' _).const_add 1).log (by positivity)).fun_sub ((hasDerivAt_id' _).fun_div ((hasDerivAt_id' _).const_add 1) (by positivity))
  rw [hder.deriv]
  field_simp
  ring

end SurfaceFieldOfACylindricalChannel
